import Mathlib

/-!
# Sheet resistance of an AlGaN/GaN channel with lattice and interface-roughness scattering

The channel of a model AlGaN/GaN transistor is a two-dimensional electron gas of sheet density ns. Lattice and interface-roughness scattering rates are assumed to add, so the mobility μ obeys 1/μ = 1/ms + Cs·ns². Here ms is the lattice-limited mobility and Cs the roughness coefficient, both independent of density. With qs the elementary charge, the sheet resistance is Rs = 1/(qs·ns·μ), the sum of a lattice term 1/(qs·ms·ns) and an interface term Cs·ns/qs; ws is the interface term's share of Rs. The factors fa, fb and fc multiply ns, ms and Cs respectively. Where x appears with fa, it is the reduced density ns·√(Cs·ms), and the resistance is proportional to x + 1/x. Elsewhere x is a sheet density, and y is a second sheet density unless a comment specifies otherwise. All quantities are positive.
-/

open Real

namespace SheetResistanceOfAnAlganGan

/-- At fixed ms and Cs, the derivative of the sheet resistance with respect to the density ns is Cs/qs − 1/(qs·ms·ns²). -/
theorem resistance_derivative_in_density (ns ms Cs qs : ℝ) (hns : 0 < ns) (hms : 0 < ms) (hCs : 0 < Cs) (hqs : 0 < qs) :
    deriv (fun ns ↦ (1 / ms + Cs * ns ^ 2) / (qs * ns)) ns = Cs / qs - 1 / (qs * ms * ns ^ 2) := by
  have hder : HasDerivAt (fun ns ↦ (1 / ms + Cs * ns ^ 2) / (qs * ns)) _ ns :=
    ((((hasDerivAt_id' _).fun_pow 2).const_mul Cs).const_add (1 / ms)).fun_div ((hasDerivAt_id' _).const_mul qs) (by positivity)
  rw [hder.deriv]
  field_simp
  ring

/-- Multiplying the density, the lattice-limited mobility and the roughness coefficient by fa, fb and fc multiplies the sheet resistance by (1 − ws)/(fa·fb) + ws·fa·fc, where ws is the interface share in the initial state. -/
theorem resistance_ratio_under_scaling (ns ms Cs qs fa fb fc Rs ws : ℝ) (hns : 0 < ns) (hms : 0 < ms) (hCs : 0 < Cs)
    (hqs : 0 < qs) (hfa : 0 < fa) (hfb : 0 < fb) (hfc : 0 < fc)
    (eRs : Rs = (1 / ms + Cs * ns ^ 2) / (qs * ns))
    (ews : ws = Cs * ms * ns ^ 2 / (1 + Cs * ms * ns ^ 2)) :
    (1 / (fb * ms) + fc * Cs * (fa * ns) ^ 2) / (qs * fa * ns) / Rs = (1 - ws) / (fa * fb) + ws * fa * fc := by
  subst ews eRs
  field_simp
  ring

/-- The logarithmic derivative of the sheet resistance with respect to the density, (ns/Rs)·∂Rs/∂ns, equals 2·ws − 1. -/
theorem log_sensitivity_of_resistance_to_density (ns ms Cs qs Rs ws : ℝ) (hns : 0 < ns) (hms : 0 < ms) (hCs : 0 < Cs) (hqs : 0 < qs)
    (eRs : Rs = (1 / ms + Cs * ns ^ 2) / (qs * ns))
    (ews : ws = Cs * ms * ns ^ 2 / (1 + Cs * ms * ns ^ 2)) :
    ns * deriv (fun ns ↦ (1 / ms + Cs * ns ^ 2) / (qs * ns)) ns / Rs = 2 * ws - 1 := by
  subst ews eRs
  have hder : HasDerivAt (fun ns ↦ (1 / ms + Cs * ns ^ 2) / (qs * ns)) _ ns :=
    ((((hasDerivAt_id' _).fun_pow 2).const_mul Cs).const_add (1 / ms)).fun_div ((hasDerivAt_id' _).const_mul qs) (by positivity)
  rw [hder.deriv]
  field_simp
  ring

/-- The logarithmic derivative of the sheet resistance with respect to the lattice-limited mobility, (ms/Rs)·∂Rs/∂ms, equals ws − 1. -/
theorem log_sensitivity_of_resistance_to_lattice_mobility (ns ms Cs qs Rs ws : ℝ) (hns : 0 < ns) (hms : 0 < ms) (hCs : 0 < Cs) (hqs : 0 < qs)
    (eRs : Rs = (1 / ms + Cs * ns ^ 2) / (qs * ns))
    (ews : ws = Cs * ms * ns ^ 2 / (1 + Cs * ms * ns ^ 2)) :
    ms * deriv (fun ms ↦ (1 / ms + Cs * ns ^ 2) / (qs * ns)) ms / Rs = ws - 1 := by
  subst ews eRs
  have hder : HasDerivAt (fun ms ↦ (1 / ms + Cs * ns ^ 2) / (qs * ns)) _ ms :=
    (((hasDerivAt_const _ 1).fun_div (hasDerivAt_id' _) (by positivity)).add_const (Cs * ns ^ 2)).div_const (qs * ns)
  rw [hder.deriv]
  field_simp
  ring

/-- The logarithmic derivative of the sheet resistance with respect to the roughness coefficient, (Cs/Rs)·∂Rs/∂Cs, equals the interface share ws. -/
theorem log_sensitivity_of_resistance_to_roughness_coefficient (ns ms Cs qs Rs ws : ℝ) (hns : 0 < ns) (hms : 0 < ms) (hCs : 0 < Cs) (hqs : 0 < qs)
    (eRs : Rs = (1 / ms + Cs * ns ^ 2) / (qs * ns))
    (ews : ws = Cs * ms * ns ^ 2 / (1 + Cs * ms * ns ^ 2)) :
    Cs * deriv (fun Cs ↦ (1 / ms + Cs * ns ^ 2) / (qs * ns)) Cs / Rs = ws := by
  subst ews eRs
  have hder : HasDerivAt (fun Cs ↦ (1 / ms + Cs * ns ^ 2) / (qs * ns)) _ Cs :=
    (((hasDerivAt_id' _).mul_const (ns ^ 2)).const_add (1 / ms)).div_const (qs * ns)
  rw [hder.deriv]
  field_simp

/-- For a resistance proportional to x + 1/x, multiplying the reduced density x by fa gives the relative change (fa − 1)(fa·x² − 1)/(fa·(1 + x²)). -/
theorem relative_resistance_change_under_density_scaling (fa x : ℝ) (hfa : 0 < fa) (hx : 0 < x) :
    (fa * x + 1 / (fa * x)) / (x + 1 / x) - 1 = (fa - 1) * (fa * x ^ 2 - 1) / (fa * (1 + x ^ 2)) := by
  field_simp
  ring

/-- For two samples with the same ms and Cs, the sheet resistance at density x minus that at density y equals ((y − x)/qs)·(1/(ms·x·y) − Cs). -/
theorem resistance_difference_between_two_densities (ms Cs qs x y : ℝ) (hms : 0 < ms) (hCs : 0 < Cs) (hqs : 0 < qs) (hx : 0 < x) (hy : 0 < y) :
    (1 / ms + Cs * x ^ 2) / (qs * x) - (1 / ms + Cs * y ^ 2) / (qs * y) = (y - x) / qs * (1 / (ms * x * y) - Cs) := by
  field_simp
  ring

/-- Here x is the total sheet density, shared equally among y identical parallel channels, with y taken as a positive real. The resistance of one channel of density x/y, divided by y, equals that of a single channel of density x with roughness coefficient Cs/y². -/
theorem parallel_channels_rescale_roughness_coefficient (ms Cs qs x y : ℝ) (hms : 0 < ms) (hCs : 0 < Cs) (hqs : 0 < qs) (hx : 0 < x) (hy : 0 < y) :
    (1 / ms + Cs * (x / y) ^ 2) / (qs * (x / y)) / y = (1 / ms + Cs * x ^ 2 / y ^ 2) / (qs * x) := by
  field_simp

end SheetResistanceOfAnAlganGan
